import Mathlib

/-!
# Temperature cycle of a transistor under pulsed power in the one-node thermal model

A transistor body with uniform temperature and constant heat capacity C loses heat through a constant thermal resistance R to a fixed-temperature sink. The dissipated power p alternates between P for a time xa (pulse) and zero for a time xb (pause). The temperature rise θ above the sink obeys ts·dθ/dt + θ = R·p, with time constant ts = R·C. Continuous power gives the steady rise th = R·P.

The decay factors are sa = exp(−xa/ts) and sb = exp(−xb/ts); u0 is the rise at a pulse's start. In the periodic steady state, smax = th·(1−sa)/(1−sa·sb) and smin = sb·smax are the highest and lowest rises; son and soff are the rises at time t into the pulse and the pause, respectively. The ripple smax−smin equals th·2xy/(x+y), where x = tanh(xa/(2·ts)) and y = tanh(xb/(2·ts)).
-/

open Real

namespace TemperatureCycleOfATransistorUnder

/-- Starting from the rise u0, the end-of-pulse value th + (u0 − th)·exp(−xa/ts), multiplied by the pause's decay factor sb, equals sa·sb·u0 + sb·(1 − sa)·th. -/
theorem rise_after_one_period_is_affine_in_starting_rise (xa xb ts th u0 sa sb : ℝ) (hxa : 0 < xa) (hxb : 0 < xb) (hts : 0 < ts) (hth : 0 < th)
    (hu0 : 0 < u0) (esa : sa = exp ((-xa) / ts)) (esb : sb = exp ((-xb) / ts)) :
    sb * (th + (u0 - th) * exp ((-xa) / ts)) = sa * sb * u0 + sb * (1 - sa) * th := by
  subst esb esa
  ring

/-- The pulse profile son = th + (smin − th)·exp(−t/ts) satisfies the heat balance with the power on, ts·d(son)/dt + son = th. -/
theorem pulse_profile_satisfies_heat_balance (t xa xb ts th sb sa smax smin son : ℝ) (ht : 0 < t) (hxa : 0 < xa) (hxb : 0 < xb)
    (hts : 0 < ts) (hth : 0 < th) (hne : 1 - sa * sb ≠ 0)
    (hne1 : 1 - exp ((-xa) / ts) * exp ((-xb) / ts) ≠ 0) (esb : sb = exp ((-xb) / ts))
    (esa : sa = exp ((-xa) / ts)) (esmax : smax = th * (1 - sa) / (1 - sa * sb))
    (esmin : smin = sb * smax) (eson : son = th + (smin - th) * exp ((-t) / ts)) :
    ts * deriv (fun t ↦ th + (exp ((-xb) / ts) * (th * (1 - exp ((-xa) / ts)) / (1 - exp ((-xa) / ts) * exp ((-xb) / ts))) - th) * exp ((-t) / ts)) t + son = th := by
  subst eson esmin esmax esa esb
  have hder : HasDerivAt (fun t ↦ th + (exp ((-xb) / ts) * (th * (1 - exp ((-xa) / ts)) / (1 - exp ((-xa) / ts) * exp ((-xb) / ts))) - th) * exp ((-t) / ts)) _ t :=
    (((hasDerivAt_id' _).fun_neg.div_const ts).exp.const_mul (exp ((-xb) / ts) * (th * (1 - exp ((-xa) / ts)) / (1 - exp ((-xa) / ts) * exp ((-xb) / ts))) - th)).const_add th
  rw [hder.deriv]
  field_simp
  ring

/-- The pulse profile that starts at smin = sb·smax takes the value smax = th·(1 − sa)/(1 − sa·sb) at the end of the pulse, t = xa. -/
theorem pulse_profile_ends_at_peak_rise (xa xb ts th sa sb smax : ℝ) (hxa : 0 < xa) (hxb : 0 < xb) (hts : 0 < ts) (hth : 0 < th)
    (hne : 1 - sa * sb ≠ 0) (hne1 : 1 - exp ((-xa) / ts) * exp ((-xb) / ts) ≠ 0)
    (esa : sa = exp ((-xa) / ts)) (esb : sb = exp ((-xb) / ts))
    (esmax : smax = th * (1 - sa) / (1 - sa * sb)) :
    th + (exp ((-xb) / ts) * (th * (1 - exp ((-xa) / ts)) / (1 - exp ((-xa) / ts) * exp ((-xb) / ts))) - th) * exp ((-xa) / ts) = smax := by
  subst esmax esb esa
  grind

/-- The pause profile soff = smax·exp(−t/ts) satisfies the heat balance with the power off, ts·d(soff)/dt = −soff. -/
theorem pause_profile_satisfies_heat_balance (t xa xb ts th sa sb smax soff : ℝ) (ht : 0 < t) (hxa : 0 < xa) (hxb : 0 < xb)
    (hts : 0 < ts) (hth : 0 < th) (hne : 1 - sa * sb ≠ 0)
    (hne1 : 1 - exp ((-xa) / ts) * exp ((-xb) / ts) ≠ 0) (esa : sa = exp ((-xa) / ts))
    (esb : sb = exp ((-xb) / ts)) (esmax : smax = th * (1 - sa) / (1 - sa * sb))
    (esoff : soff = smax * exp ((-t) / ts)) :
    ts * deriv (fun t ↦ th * (1 - exp ((-xa) / ts)) / (1 - exp ((-xa) / ts) * exp ((-xb) / ts)) * exp ((-t) / ts)) t = -soff := by
  subst esoff esmax esb esa
  have hder : HasDerivAt (fun t ↦ th * (1 - exp ((-xa) / ts)) / (1 - exp ((-xa) / ts) * exp ((-xb) / ts)) * exp ((-t) / ts)) _ t :=
    ((hasDerivAt_id' _).fun_neg.div_const ts).exp.const_mul (th * (1 - exp ((-xa) / ts)) / (1 - exp ((-xa) / ts) * exp ((-xb) / ts)))
  rw [hder.deriv]
  field_simp

/-- The value of the pause profile at the end of the pause, smax·exp(−xb/ts), equals the value of the pulse profile at t = 0. -/
theorem pause_profile_ends_where_pulse_profile_starts (xa xb ts th : ℝ) (hxa : 0 < xa) (hxb : 0 < xb) (hts : 0 < ts) (hth : 0 < th)
    (hne : 1 - exp ((-xa) / ts) * exp ((-xb) / ts) ≠ 0) :
    th * (1 - exp ((-xa) / ts)) / (1 - exp ((-xa) / ts) * exp ((-xb) / ts)) * exp ((-xb) / ts) = th + (exp ((-xb) / ts) * (th * (1 - exp ((-xa) / ts)) / (1 - exp ((-xa) / ts) * exp ((-xb) / ts))) - th) * exp ((-0) / ts) := by
  simp
  ring

/-- For positive x and y, the derivative of the ripple factor 2xy/(x + y) with respect to x at fixed y is 2y²/(x + y)². -/
theorem ripple_factor_partial_derivative (x y : ℝ) (hx : 0 < x) (hy : 0 < y) :
    deriv (fun x ↦ 2 * x * y / (x + y)) x = 2 * y ^ 2 / (x + y) ^ 2 := by
  have hder : HasDerivAt (fun x ↦ 2 * x * y / (x + y)) _ x :=
    (((hasDerivAt_id' _).const_mul 2).mul_const y).fun_div ((hasDerivAt_id' _).add_const y) (by positivity)
  rw [hder.deriv]
  ring

end TemperatureCycleOfATransistorUnder
